import Mathlib

/-!
# Site filling and apparent activation energy in GaP growth

GaP grows from a gas with excess phosphorus. A single gallium-carrying species crosses a boundary layer and occupies equivalent surface sites, at most one per site. Its concentration just above the surface is cs. Arrival at empty sites has the rate coefficient ka, desorption kd and irreversible incorporation kr; bL is ka/(kd + kr), and thL is the occupied fraction of sites.

For the apparent activation energy, q is the ratio of the low-coverage surface rate coefficient to the mass-transfer coefficient. Es is the local Arrhenius energy of the former minus that of the latter, and Qs is the derivative of ln bL with respect to 1/(k_B T). The energy correction is taken to first order in the crowding parameter, which is bL times the gallium concentration at the outer edge of the boundary layer, and is divided by that parameter.
-/

open Real

namespace SiteFillingAndApparentActivationEnergy

/-- With the occupied fraction thL = bL·cs/(1 + bL·cs), the rate of arrival at empty sites equals the total rate of desorption and incorporation from occupied sites. -/
theorem coverage_satisfies_steady_state_site_balance (ka kd kr cs bL thL : ℝ) (hka : 0 < ka) (hkd : 0 < kd) (hkr : 0 < kr) (hcs : 0 < cs)
    (ebL : bL = ka / (kd + kr)) (ethL : thL = bL * cs / (1 + bL * cs)) :
    ka * cs * (1 - thL) = (kd + kr) * thL := by
  subst ethL ebL
  field_simp
  ring

/-- The derivative with respect to q of the first-order energy correction per unit crowding parameter, at fixed Es and Qs, equals 2(Es − Qs) at q = 0. -/
theorem deriv_energy_correction_at_kinetic_limit (Es Qs : ℝ) (hEs : 0 < Es) (hQs : 0 < Qs) (hne : (1 + 0) ^ 2 ≠ 0) :
    deriv (fun q ↦ (Qs + 2 * q * Es / (1 + q)) / (1 + q) ^ 2) 0 = 2 * (Es - Qs) := by
  have hder : HasDerivAt (fun q ↦ (Qs + 2 * q * Es / (1 + q)) / (1 + q) ^ 2) _ 0 :=
    (((((hasDerivAt_id' _).const_mul 2).mul_const Es).fun_div ((hasDerivAt_id' _).const_add 1) (by positivity)).const_add Qs).fun_div (((hasDerivAt_id' _).const_add 1).fun_pow 2) (by positivity)
  rw [hder.deriv]
  ring

end SiteFillingAndApparentActivationEnergy
